import Mathlib

/-!
# Electrostatic force, pull-in voltage and motional resistance of a capacitive-gap resonator

A resonator with mass m_s, mechanical stiffness k_s and unbiased quality factor Q_s faces a fixed electrode. They form a voltage-driven parallel-plate capacitor of area A_s and absolute permittivity e_s, without fringing. The gap is g_z at zero voltage and g_s under bias. V_s is the applied bias voltage, v_s an added signal voltage. The displacement x_s toward the electrode is measured from the unbiased position in g_z − x_s and from the bias point in g_s − x_s. dd is the static displacement divided by g_z.

In the last theorem the resonator is a (001) plate of a cubic crystal in plane stress, with elastic constants p11, p12, p44 (c₁₁, c₁₂, c₄₄). e1 and e2 are the normal strains along its ⟨110⟩ edges, with no shear in these axes.
-/

open Real

namespace ElectrostaticForcePullInVoltageAnd

/-- At fixed voltage, the work of the source per unit displacement minus the gain in field energy per unit displacement equals e_s·A_s·V_s²/(2(g_z − x_s)²), the electrostatic force toward the electrode. -/
theorem force_from_source_work_minus_field_energy (e_s A_s g_z V_s x_s : ℝ) (he_s : 0 < e_s) (hA_s : 0 < A_s) (hg_z : 0 < g_z)
    (hV_s : 0 < V_s) (hne : g_z - x_s ≠ 0) (hne1 : 2 * (g_z - x_s) ≠ 0)
    (hne2 : 2 * (g_z - x_s) ^ 2 ≠ 0) :
    V_s * deriv (fun x_s ↦ e_s * A_s * V_s / (g_z - x_s)) x_s - deriv (fun x_s ↦ e_s * A_s * V_s ^ 2 / (2 * (g_z - x_s))) x_s = e_s * A_s * V_s ^ 2 / (2 * (g_z - x_s) ^ 2) := by
  have hder1 : HasDerivAt (fun x_s ↦ e_s * A_s * V_s / (g_z - x_s)) _ x_s :=
    (hasDerivAt_const _ (e_s * A_s * V_s)).fun_div ((hasDerivAt_id' _).const_sub g_z) hne
  have hder2 : HasDerivAt (fun x_s ↦ e_s * A_s * V_s ^ 2 / (2 * (g_z - x_s))) _ x_s :=
    (hasDerivAt_const _ (e_s * A_s * V_s ^ 2)).fun_div (((hasDerivAt_id' _).const_sub g_z).const_mul 2) hne1
  rw [hder1.deriv, hder2.deriv]
  field_simp
  ring

/-- The squared bias 2·k_s·g²·(g_z − g)/(e_s·A_s) that balances the spring force at gap g takes the value 8·k_s·g_z³/(27·e_s·A_s) at g = 2·g_z/3. This value is the squared pull-in voltage. -/
theorem squared_bias_at_two_thirds_gap (k_s e_s A_s g_z : ℝ) (hk_s : 0 < k_s) (he_s : 0 < e_s) (hA_s : 0 < A_s) (hg_z : 0 < g_z) :
    2 * k_s * (2 * g_z / 3) ^ 2 * (g_z - 2 * g_z / 3) / (e_s * A_s) = 8 * k_s * g_z ^ 3 / (27 * e_s * A_s) := by
  ring

/-- The squared bias that balances the spring force at the gap g_z·(1 − dd), divided by the squared pull-in voltage, equals (27/4)·dd·(1 − dd)². -/
theorem squared_bias_over_squared_pull_in_voltage (k_s e_s A_s g_z dd : ℝ) (hk_s : 0 < k_s) (he_s : 0 < e_s) (hA_s : 0 < A_s)
    (hg_z : 0 < g_z) (hdd : 0 < dd) :
    2 * k_s * (g_z * (1 - dd)) ^ 2 * (g_z - g_z * (1 - dd)) / (e_s * A_s) / (8 * k_s * g_z ^ 3 / (27 * e_s * A_s)) = 27 / 4 * dd * (1 - dd) ^ 2 := by
  field_simp
  ring

/-- At the bias point, the derivative of the electrostatic force with respect to the signal voltage is the coupling coefficient η = e_s·A_s·V_s/g_s². -/
theorem force_voltage_derivative_eq_coupling (e_s A_s g_s V_s : ℝ) (he_s : 0 < e_s) (hA_s : 0 < A_s) (hg_s : 0 < g_s) (hV_s : 0 < V_s)
    (hne : 2 * (g_s - 0) ^ 2 ≠ 0) :
    deriv (fun v_s ↦ e_s * A_s * (V_s + v_s) ^ 2 / (2 * (g_s - 0) ^ 2)) 0 = e_s * A_s * V_s / g_s ^ 2 := by
  have hder : HasDerivAt (fun v_s ↦ e_s * A_s * (V_s + v_s) ^ 2 / (2 * (g_s - 0) ^ 2)) _ 0 :=
    ((((hasDerivAt_id' _).const_add V_s).fun_pow 2).const_mul (e_s * A_s)).div_const (2 * (g_s - 0) ^ 2)
  rw [hder.deriv]
  ring

/-- At the bias point and at fixed voltage, the attractive force grows with displacement at the rate e_s·A_s·V_s²/g_s³, the electrical stiffness. -/
theorem force_displacement_derivative_eq_electrical_stiffness (e_s A_s g_s V_s : ℝ) (he_s : 0 < e_s) (hA_s : 0 < A_s) (hg_s : 0 < g_s) (hV_s : 0 < V_s)
    (hne : 2 * (g_s - 0) ^ 2 ≠ 0) :
    deriv (fun x_s ↦ e_s * A_s * (V_s + 0) ^ 2 / (2 * (g_s - x_s) ^ 2)) 0 = e_s * A_s * V_s ^ 2 / g_s ^ 3 := by
  have hder : HasDerivAt (fun x_s ↦ e_s * A_s * (V_s + 0) ^ 2 / (2 * (g_s - x_s) ^ 2)) _ 0 :=
    (hasDerivAt_const _ (e_s * A_s * (V_s + 0) ^ 2)).fun_div ((((hasDerivAt_id' _).const_sub g_s).fun_pow 2).const_mul 2) (by positivity)
  rw [hder.deriv]
  grind

/-- At the bias point and at fixed voltage, the derivative of the charge with respect to displacement is the same coupling coefficient η = e_s·A_s·V_s/g_s². -/
theorem charge_displacement_derivative_eq_coupling (e_s A_s g_s V_s : ℝ) (he_s : 0 < e_s) (hA_s : 0 < A_s) (hg_s : 0 < g_s) (hV_s : 0 < V_s)
    (hne : g_s - 0 ≠ 0) :
    deriv (fun x_s ↦ e_s * A_s * (V_s + 0) / (g_s - x_s)) 0 = e_s * A_s * V_s / g_s ^ 2 := by
  have hder : HasDerivAt (fun x_s ↦ e_s * A_s * (V_s + 0) / (g_s - x_s)) _ 0 :=
    (hasDerivAt_const _ (e_s * A_s * (V_s + 0))).fun_div ((hasDerivAt_id' _).const_sub g_s) (by positivity)
  rw [hder.deriv]
  ring

/-- With the gap held at g_s, the derivative of the charge with respect to the signal voltage is the static capacitance e_s·A_s/g_s. -/
theorem charge_voltage_derivative_eq_static_capacitance (e_s A_s g_s V_s : ℝ) (he_s : 0 < e_s) (hA_s : 0 < A_s) (hg_s : 0 < g_s) (hV_s : 0 < V_s)
    (hne : g_s - 0 ≠ 0) :
    deriv (fun v_s ↦ e_s * A_s * (V_s + v_s) / (g_s - 0)) 0 = e_s * A_s / g_s := by
  have hder : HasDerivAt (fun v_s ↦ e_s * A_s * (V_s + v_s) / (g_s - 0)) _ 0 :=
    (((hasDerivAt_id' _).const_add V_s).const_mul (e_s * A_s)).div_const (g_s - 0)
  rw [hder.deriv]
  ring

/-- The motional resistance, taken as the damping constant √(k_s·m_s)/Q_s divided by the product of the voltage derivative of the force and the displacement derivative of the charge at the bias point, equals √(k_s·m_s)·g_s⁴/(Q_s·e_s²·A_s²·V_s²). -/
theorem motional_resistance_fourth_power_of_biased_gap (k_s m_s e_s A_s g_s V_s Q_s : ℝ) (hk_s : 0 < k_s) (hm_s : 0 < m_s) (he_s : 0 < e_s)
    (hA_s : 0 < A_s) (hg_s : 0 < g_s) (hV_s : 0 < V_s) (hQ_s : 0 < Q_s)
    (hne : deriv (fun V_s ↦ e_s * A_s * V_s ^ 2 / (2 * (g_s - 0) ^ 2)) V_s * deriv (fun x_s ↦ e_s * A_s * V_s / (g_s - x_s)) 0 ≠ 0)
    (hne1 : 2 * (g_s - 0) ^ 2 ≠ 0) (hne2 : g_s - 0 ≠ 0) :
    √(k_s * m_s) / Q_s / (deriv (fun V_s ↦ e_s * A_s * V_s ^ 2 / (2 * (g_s - 0) ^ 2)) V_s * deriv (fun x_s ↦ e_s * A_s * V_s / (g_s - x_s)) 0) = √(k_s * m_s) * g_s ^ 4 / (Q_s * e_s ^ 2 * A_s ^ 2 * V_s ^ 2) := by
  have hder1 : HasDerivAt (fun V_s ↦ e_s * A_s * V_s ^ 2 / (2 * (g_s - 0) ^ 2)) _ V_s :=
    (((hasDerivAt_id' _).fun_pow 2).const_mul (e_s * A_s)).div_const (2 * (g_s - 0) ^ 2)
  have hder2 : HasDerivAt (fun x_s ↦ e_s * A_s * V_s / (g_s - x_s)) _ 0 :=
    (hasDerivAt_const _ (e_s * A_s * V_s)).fun_div ((hasDerivAt_id' _).const_sub g_s) (by positivity)
  rw [hder1.deriv, hder2.deriv]
  field_simp
  ring

/-- With the plane-stress thickness strain −p12·(e1 + e2)/p11 inserted, the elastic energy density of the cubic crystal equals (B/2 + p44)·(e1² + e2²)/2 + (B/2 − p44)·e1·e2, where B = p11 + p12 − 2·p12²/p11. -/
theorem plane_stress_energy_density_in_110_axes (p11 p12 p44 e1 e2 : ℝ) (hp11 : 0 < p11) (hp12 : 0 < p12) (hp44 : 0 < p44) :
    p11 * (2 * ((e1 + e2) / 2) ^ 2 + ((-p12) * (e1 + e2) / p11) ^ 2) / 2 + p12 * (((e1 + e2) / 2) ^ 2 + (e1 + e2) * ((-p12) * (e1 + e2) / p11)) + p44 * (e1 - e2) ^ 2 / 2 = ((p11 + p12 - 2 * p12 ^ 2 / p11) / 2 + p44) * (e1 ^ 2 + e2 ^ 2) / 2 + ((p11 + p12 - 2 * p12 ^ 2 / p11) / 2 - p44) * e1 * e2 := by
  field_simp
  ring

end ElectrostaticForcePullInVoltageAnd
